import Mathlib

/-!
# Work of detaching a sphere from a liquid surface

A smooth, rigid sphere of radius Rs sits at the surface between a liquid and air. The liquid surface stays flat, Young's law holds, and gravity and line tension are neglected. The liquid–air surface tension is g, and th is the contact angle measured through the liquid. The height of the sphere's centre above the liquid surface, divided by Rs, is s: the sphere is wholly in the liquid at s = -1, wholly in air at s = 1, and trapped with the lowest energy at s = -cos th. Wf is the interfacial energy at s, relative to the sphere in air. The solid–air tension minus the solid–liquid tension is w, so that cos th = w / g.
-/

open Real

namespace WorkOfDetachingASphereFrom

/-- The interfacial energy, given by the liquid–air area removed and the wetted area of the sphere, equals π Rs² g ((s + cos th)² - (1 + cos th)²). -/
theorem interfacial_energy_eq_completed_square (Rs g th s Wf : ℝ) (hRs : 0 < Rs) (hg : 0 < g) (hth : 0 < th)
    (eWf : Wf = (-π) * Rs ^ 2 * g * (1 - s ^ 2 + 2 * cos th * (1 - s))) :
    Wf = π * Rs ^ 2 * g * ((s + cos th) ^ 2 - (1 + cos th) ^ 2) := by
  subst eWf
  ring

/-- At s = -1, with the sphere wholly in the liquid, the expression for the interfacial energy equals -4π Rs² g cos th. -/
theorem interfacial_energy_in_liquid (Rs g th : ℝ) (hRs : 0 < Rs) (hg : 0 < g) (hth : 0 < th) :
    (-π) * Rs ^ 2 * g * (1 - (-1) ^ 2 + 2 * cos th * (1 - (-1))) = (-4) * π * Rs ^ 2 * g * cos th := by
  ring

/-- The interfacial energy of the sphere wholly in the liquid minus that at the trapped position s = -cos th is π Rs² g (1 - cos th)². -/
theorem work_from_trapped_state_into_liquid (Rs g th : ℝ) (hRs : 0 < Rs) (hg : 0 < g) (hth : 0 < th) :
    (-π) * Rs ^ 2 * g * (1 - (-1) ^ 2 + 2 * cos th * (1 - (-1))) - (-π) * Rs ^ 2 * g * (1 - (-cos th) ^ 2 + 2 * cos th * (1 - (-cos th))) = π * Rs ^ 2 * g * (1 - cos th) ^ 2 := by
  ring

/-- The interfacial energy of the sphere wholly in air minus that at the trapped position s = -cos th is π Rs² g (1 + cos th)². -/
theorem work_from_trapped_state_into_air (Rs g th : ℝ) (hRs : 0 < Rs) (hg : 0 < g) (hth : 0 < th) :
    (-π) * Rs ^ 2 * g * (1 - 1 ^ 2 + 2 * cos th * (1 - 1)) - (-π) * Rs ^ 2 * g * (1 - (-cos th) ^ 2 + 2 * cos th * (1 - (-cos th))) = π * Rs ^ 2 * g * (1 + cos th) ^ 2 := by
  ring

/-- The work of moving the trapped sphere into the liquid, divided by π Rs², is (g - w)² / g. Its derivative with respect to the surface tension g at fixed w is 1 - w² / g². -/
theorem deriv_scaled_work_into_liquid_wrt_surface_tension (g w : ℝ) (hg : 0 < g) :
    deriv (fun g ↦ (g - w) ^ 2 / g) g = 1 - w ^ 2 / g ^ 2 := by
  have hder : HasDerivAt (fun g ↦ (g - w) ^ 2 / g) _ g :=
    (((hasDerivAt_id' _).sub_const w).fun_pow 2).fun_div (hasDerivAt_id' _) (by positivity)
  rw [hder.deriv]
  field_simp
  ring

end WorkOfDetachingASphereFrom
